import Mathlib

/-!
# Current sharing and signal reflection on an HDMI pin with a thyristor suppressor

A discharge current j enters an HDMI connector. It returns to ground through a thyristor suppressor at the connector and through a series resistor rs followed by the chip's clamp. The circuit is quasi-static. The clamp has turn-on voltage vc and resistance rc, so while it carries a current Ic the connector voltage is vc + (rs + rc)·Ic. The chip fails when the plateau value of Ic reaches jf. The suppressor fires at connector voltage vt and then has offset voltage vh and on-resistance rt. When both branches conduct, Kirchhoff's laws give Ic = (vh − vc + rt·j)/(rs + rc + rt), and the suppressor carries j − Ic. For data signals neither device conducts; with line impedance and on-chip termination both equal to z, the reflection coefficient at the connector is rs/(rs + 2z). All quantities are real and positive.
-/

open Real

namespace CurrentSharingAndSignalReflectionOn

/-- The suppressor current j − Ic, with Ic the clamp current when both branches conduct, has derivative (rs + rc)/(rs + rc + rt) with respect to the injected current j. -/
theorem suppressor_current_slope_when_both_branches_conduct (j rs rc rt vc vh : ℝ) (hj : 0 < j) (hrs : 0 < rs) (hrc : 0 < rc) (hrt : 0 < rt)
    (hvc : 0 < vc) (hvh : 0 < vh) :
    deriv (fun j ↦ j - (vh - vc + rt * j) / (rs + rc + rt)) j = (rs + rc) / (rs + rc + rt) := by
  have hder : HasDerivAt (fun j ↦ j - (vh - vc + rt * j) / (rs + rc + rt)) _ j :=
    (hasDerivAt_id' _).fun_sub ((((hasDerivAt_id' _).const_mul rt).const_add (vh - vc)).div_const (rs + rc + rt))
  rw [hder.deriv]
  field_simp
  ring

/-- At the injected current jf + (vc + (rs + rc)·jf − vh)/rt, the expression for the clamp current with both branches conducting equals the failure current jf. -/
theorem clamp_current_equals_failure_current_at_limiting_amplitude (rs rc rt vc vh jf : ℝ) (hrs : 0 < rs) (hrc : 0 < rc) (hrt : 0 < rt) (hvc : 0 < vc)
    (hvh : 0 < vh) (hjf : 0 < jf) :
    (vh - vc + rt * (jf + (vc + (rs + rc) * jf - vh) / rt)) / (rs + rc + rt) = jf := by
  field_simp
  ring

/-- For the series resistance (vt − vc)/jf − rc, the connector voltage at clamp current jf equals the trigger voltage vt. -/
theorem connector_voltage_at_failure_equals_trigger_for_threshold_resistance (rc vc vt jf : ℝ) (hrc : 0 < rc) (hvc : 0 < vc) (hvt : 0 < vt) (hjf : 0 < jf) :
    vc + ((vt - vc) / jf - rc + rc) * jf = vt := by
  field_simp
  ring

/-- The reflection coefficient rs/(rs + 2z) has derivative 2z/(rs + 2z)² with respect to the series resistance rs. -/
theorem reflection_coefficient_derivative_in_series_resistance (rs z : ℝ) (hrs : 0 < rs) (hz : 0 < z) :
    deriv (fun rs ↦ rs / (rs + 2 * z)) rs = 2 * z / (rs + 2 * z) ^ 2 := by
  have hder : HasDerivAt (fun rs ↦ rs / (rs + 2 * z)) _ rs :=
    (hasDerivAt_id' _).fun_div ((hasDerivAt_id' _).add_const (2 * z)) (by positivity)
  rw [hder.deriv]
  ring

end CurrentSharingAndSignalReflectionOn
